import Mathlib

/-!
# Magnetic precession: damping loss and energy curvatures

A uniform magnetisation of constant magnitude M_s moves by the Landau–Lifshitz–Gilbert equation in an energy density F(θ, φ) that has no explicit time dependence. Here th is the polar angle θ, td and pd are the time derivatives of θ and of the azimuth φ, d is the dimensionless Gilbert damping constant, and g0 = γ/M_s, with γ the positive gyromagnetic ratio.

The curvatures are taken at a minimum of F with polar angle θ₀, where sin θ₀ ≠ 0: ha = ∂²F/∂θ², hb = (∂²F/∂θ∂φ)/sin θ₀ and hc = (∂²F/∂φ²)/sin² θ₀. They form the symmetric matrix with diagonal entries ha, hc and off-diagonal entry hb.
-/

open Real

namespace MagneticPrecessionDampingLossAndEnergy

/-- With the angular derivatives of F expressed through the equations of motion, the rate of change of the energy density, F_θ·td + F_φ·pd, equals −d/g0 times the squared angular speed td² + sin²(th)·pd² of the magnetisation direction. -/
theorem energy_rate_eq_neg_damping_loss (th td pd g0 d : ℝ) (hth : 0 < th) (htd : 0 < td) (hpd : 0 < pd) (hg0 : 0 < g0)
    (hd : 0 < d) :
    (sin th * pd - d * td) / g0 * td - sin th * (td + d * sin th * pd) / g0 * pd = (-d) / g0 * (td ^ 2 + (sin th) ^ 2 * pd ^ 2) := by
  ring

/-- The squared trace of the curvature matrix minus four times its determinant equals the squared difference of the diagonal curvatures plus four times the square of the mixed curvature. -/
theorem curvature_trace_sq_sub_four_det (ha hb hc : ℝ) (hha : 0 < ha) (hhb : 0 < hb) (hhc : 0 < hc) :
    (ha + hc) ^ 2 - 4 * (ha * hc - hb ^ 2) = (ha - hc) ^ 2 + 4 * hb ^ 2 := by
  ring

end MagneticPrecessionDampingLossAndEnergy
